import Mathlib

/-!
# Bending of two dies joined by a shear-compliant adhesive

Two identical elastic dies, each of thickness hs, plane-strain modulus Es and bending stiffness Ds = Es·hs³/12, are bonded by a thin adhesive whose slip is the compliance Ks times its shear stress. Treated as Kirchhoff plates with no net axial force, both deflect by w = Ws·cos(qs·x), with amplitude Ws, wavenumber qs and position x along the stack. Both bs and bt denote β = Es·hs·Ks·qs²/2.

The upper die has mid-plane axial displacement uone and axial force per unit width Ns (tension positive); the lower die has the opposite values. By axial balance, the adhesive's shear stress is dNs/dx. The stack's effective bending stiffness is Deffs = 2·Ds·[1 + 3/(1 + β)], G1 is Deffs/Ds, and the pressure amplitude is Deffs·qs⁴·Ws. The expressions for uone, Ns and Deffs are taken as given; x and all parameters are assumed positive.
-/

open Real

namespace BendingOfTwoDiesJoinedBy

/-- For the mid-plane displacement uone = hs·qs·Ws·sin(qs·x)/(2(1 + β)), the stretching stiffness Es·hs times the strain d(uone)/dx equals the upper die's axial force Ns = Es·hs²·qs²·Ws·cos(qs·x)/(2(1 + β)). -/
theorem axial_force_eq_stretching_stiffness_mul_strain (x qs hs Es Ks Ws bs Ns : ℝ) (hx : 0 < x) (hqs : 0 < qs) (hhs : 0 < hs) (hEs : 0 < Es)
    (hKs : 0 < Ks) (hWs : 0 < Ws) (ebs : bs = Es * hs * Ks * qs ^ 2 / 2)
    (eNs : Ns = Es * hs ^ 2 * qs ^ 2 * Ws * cos (qs * x) / (2 * (1 + bs))) :
    Es * hs * deriv (fun x ↦ hs * qs * Ws * sin (qs * x) / (2 * (1 + Es * hs * Ks * qs ^ 2 / 2))) x = Ns := by
  subst eNs ebs
  have hder : HasDerivAt (fun x ↦ hs * qs * Ws * sin (qs * x) / (2 * (1 + Es * hs * Ks * qs ^ 2 / 2))) _ x :=
    (((hasDerivAt_id' _).const_mul qs).sin.const_mul (hs * qs * Ws)).div_const (2 * (1 + Es * hs * Ks * qs ^ 2 / 2))
  rw [hder.deriv]
  ring

/-- The sinusoidal expressions for uone, w and Ns satisfy the adhesive's slip law: the slip 2·uone + hs·dw/dx equals Ks times the shear stress dNs/dx. -/
theorem sinusoidal_solution_satisfies_slip_law (x qs hs Es Ks Ws bs uone : ℝ) (hx : 0 < x) (hqs : 0 < qs) (hhs : 0 < hs) (hEs : 0 < Es)
    (hKs : 0 < Ks) (hWs : 0 < Ws) (ebs : bs = Es * hs * Ks * qs ^ 2 / 2)
    (euone : uone = hs * qs * Ws * sin (qs * x) / (2 * (1 + bs))) :
    2 * uone + hs * deriv (fun x ↦ Ws * cos (qs * x)) x = Ks * deriv (fun x ↦ Es * hs ^ 2 * qs ^ 2 * Ws * cos (qs * x) / (2 * (1 + Es * hs * Ks * qs ^ 2 / 2))) x := by
  subst euone ebs
  have hder1 : HasDerivAt (fun x ↦ Ws * cos (qs * x)) _ x :=
    ((hasDerivAt_id' _).const_mul qs).cos.const_mul Ws
  have hder2 : HasDerivAt (fun x ↦ Es * hs ^ 2 * qs ^ 2 * Ws * cos (qs * x) / (2 * (1 + Es * hs * Ks * qs ^ 2 / 2))) _ x :=
    (((hasDerivAt_id' _).const_mul qs).cos.const_mul (Es * hs ^ 2 * qs ^ 2 * Ws)).div_const (2 * (1 + Es * hs * Ks * qs ^ 2 / 2))
  rw [hder1.deriv, hder2.deriv]
  field_simp
  ring

/-- The slip Ks·dNs/dx is the fraction β/(1 + β) of hs·dw/dx, the slip of two unbonded plates. -/
theorem slip_eq_fraction_of_unbonded_slip (x qs hs Es Ks Ws bs : ℝ) (hx : 0 < x) (hqs : 0 < qs) (hhs : 0 < hs) (hEs : 0 < Es)
    (hKs : 0 < Ks) (hWs : 0 < Ws) (ebs : bs = Es * hs * Ks * qs ^ 2 / 2) :
    Ks * deriv (fun x ↦ Es * hs ^ 2 * qs ^ 2 * Ws * cos (qs * x) / (2 * (1 + Es * hs * Ks * qs ^ 2 / 2))) x = bs / (1 + bs) * hs * deriv (fun x ↦ Ws * cos (qs * x)) x := by
  subst ebs
  have hder1 : HasDerivAt (fun x ↦ Es * hs ^ 2 * qs ^ 2 * Ws * cos (qs * x) / (2 * (1 + Es * hs * Ks * qs ^ 2 / 2))) _ x :=
    (((hasDerivAt_id' _).const_mul qs).cos.const_mul (Es * hs ^ 2 * qs ^ 2 * Ws)).div_const (2 * (1 + Es * hs * Ks * qs ^ 2 / 2))
  have hder2 : HasDerivAt (fun x ↦ Ws * cos (qs * x)) _ x :=
    ((hasDerivAt_id' _).const_mul qs).cos.const_mul Ws
  rw [hder1.deriv, hder2.deriv]
  field_simp

/-- The shear stress dNs/dx in the adhesive equals −3P·sin(qs·x)/(qs·hs·(4 + β)), where P = Deffs·qs⁴·Ws is the pressure amplitude. -/
theorem adhesive_shear_stress_in_terms_of_load (x qs hs Es Ks Ws Ds bs Deffs : ℝ) (hx : 0 < x) (hqs : 0 < qs) (hhs : 0 < hs)
    (hEs : 0 < Es) (hKs : 0 < Ks) (hWs : 0 < Ws) (eDs : Ds = Es * hs ^ 3 / 12)
    (ebs : bs = Es * hs * Ks * qs ^ 2 / 2) (eDeffs : Deffs = Ds * (2 * (1 + 3 / (1 + bs)))) :
    deriv (fun x ↦ Es * hs ^ 2 * qs ^ 2 * Ws * cos (qs * x) / (2 * (1 + Es * hs * Ks * qs ^ 2 / 2))) x = (-3) * Deffs * qs ^ 4 * Ws * sin (qs * x) / (qs * hs * (4 + bs)) := by
  subst eDeffs ebs eDs
  have hder : HasDerivAt (fun x ↦ Es * hs ^ 2 * qs ^ 2 * Ws * cos (qs * x) / (2 * (1 + Es * hs * Ks * qs ^ 2 / 2))) _ x :=
    (((hasDerivAt_id' _).const_mul qs).cos.const_mul (Es * hs ^ 2 * qs ^ 2 * Ws)).div_const (2 * (1 + Es * hs * Ks * qs ^ 2 / 2))
  rw [hder.deriv]
  field_simp
  ring

/-- The ratio G1 = 2[1 + 3/(1 + β)] of the stack's effective stiffness to that of one die can be written as 2(4 + β)/(1 + β). -/
theorem stiffness_ratio_as_single_fraction (bt G1 : ℝ) (hbt : 0 < bt) (eG1 : G1 = 2 * (1 + 3 / (1 + bt))) :
    G1 = 2 * (4 + bt) / (1 + bt) := by
  subst eG1
  field_simp
  ring

end BendingOfTwoDiesJoinedBy
